import Mathlib

/-!
# Radiative heat balance of a free-standing pellicle

A gray film of uniform temperature Tv stands in vacuum between black walls at temperature Tw and exchanges heat only by radiation from its two faces. It absorbs EUV power qq per unit area; em is the thermal emissivity of one face and sg the Stefan–Boltzmann constant. The net heating per unit area is taken as qq − 2·em·sg·(Tv⁴ − Tw⁴). With exposure off, the substitution u = Tw/Tv turns the cooling-time integrand into a multiple of u²/(1 − u⁴).

In the photon picture, a field mode of angular frequency ω arrives with mean photon number nn, and x = ħω/(k_B·Tv). To first order in the coupling, the film removes a·nn photons and adds b·(nn + 1). The emissivity is em = a − b. The theorems write the coefficients explicitly as b = em/(exp x − 1) and a = em + em/(exp x − 1).
-/

open Real

namespace RadiativeHeatBalanceOfAFree

/-- The derivative of the net heating per unit area with respect to the film temperature Tv is −8·em·sg·Tv³. -/
theorem net_heating_deriv_wrt_film_temperature (em sg Tv Tw qq : ℝ) (hem : 0 < em) (hsg : 0 < sg) (hTv : 0 < Tv) (hTw : 0 < Tw)
    (hqq : 0 < qq) :
    deriv (fun Tv ↦ qq - 2 * em * sg * (Tv ^ 4 - Tw ^ 4)) Tv = (-8) * em * sg * Tv ^ 3 := by
  have hder : HasDerivAt (fun Tv ↦ qq - 2 * em * sg * (Tv ^ 4 - Tw ^ 4)) _ Tv :=
    ((((hasDerivAt_id' _).fun_pow 4).sub_const (Tw ^ 4)).const_mul (2 * em * sg)).const_sub qq
  rw [hder.deriv]
  ring

/-- For positive u ≠ 1, the cooling-time integrand u²/(1 − u⁴) equals half the difference of 1/(1 − u²) and 1/(1 + u²). -/
theorem cooling_integrand_partial_fractions (u : ℝ) (hu : 0 < u) (hne : 1 - u ^ 4 ≠ 0) (hne1 : 1 - u ^ 2 ≠ 0) :
    u ^ 2 / (1 - u ^ 4) = (1 / (1 - u ^ 2) - 1 / (1 + u ^ 2)) / 2 := by
  field_simp
  ring

/-- The emission coefficient b = em/(exp x − 1) and the absorption coefficient a = em + b have the ratio b/a = exp(−x), the Boltzmann factor. -/
theorem emission_absorption_ratio_eq_boltzmann_factor (x em : ℝ) (hx : 0 < x) (hem : 0 < em) (hne : em + em / (exp x - 1) ≠ 0)
    (hne1 : exp x - 1 ≠ 0) :
    em / (exp x - 1) / (em + em / (exp x - 1)) = exp (-x) := by
  simp only [Real.exp_add, Real.exp_sub, Real.exp_neg]
  field_simp
  ring

/-- With b = em/(exp x − 1) and a = em + b, the net photon gain b·(nn + 1) − a·nn of a mode equals the emissivity times the difference between the Bose function 1/(exp x − 1) at the film temperature and the arriving photon number nn. -/
theorem net_photon_gain_eq_emissivity_mul_occupation_difference (x em nn : ℝ) (hx : 0 < x) (hem : 0 < em) (hnn : 0 < nn) (hne : exp x - 1 ≠ 0) :
    em / (exp x - 1) * (nn + 1) - (em + em / (exp x - 1)) * nn = em * (1 / (exp x - 1) - nn) := by
  ring

end RadiativeHeatBalanceOfAFree
